import Mathlib

/-!
# Gas-filled voids between bonded wafers under outside pressure

Two bonded wafers, linear Kirchhoff plates of bending stiffness Ds each, enclose identical, isolated circular voids of radius a, clamped at the rim. Ws is the work to separate unit bonded area. The voids hold ideal gas at temperature T and overpressure Δp above the outside pressure p₀. A void's volume is V = SΔp, with S = πa⁶/(96·Ds). Stationarity of the free energy in a gives the rim condition ΔpV = (2/3)πa²·Ws.

With n trapped molecules and ν voids per interface area held fixed, the void area fraction at p₀ = 0 is f₀ = 3n·k_B·T/(2·Ws), and the squared radius is a₀² = f₀/(πν). At outside pressure p₀, the gas law and the rim condition give u + es·u² = 1 for the relative area fraction u = f/f₀ = a²/a₀², where es = p₀a₀²/(8√(Ds·Ws)) is the dimensionless outside pressure.
-/

open Real

namespace GasFilledVoidsBetweenBondedWafers

/-- For positive a, Ds and Ws, the overpressure Δp = 8√(Ds·Ws)/a² satisfies the rim condition SΔp² = (2/3)πa²·Ws, where S = πa⁶/(96·Ds). -/
theorem overpressure_satisfies_rim_condition (a Ds Ws : ℝ) (ha : 0 < a) (hDs : 0 < Ds) (hWs : 0 < Ws) :
    (8 * √(Ds * Ws) / a ^ 2) ^ 2 * π * a ^ 6 / (96 * Ds) = 2 / 3 * π * a ^ 2 * Ws := by
  field_simp
  rw [Real.sq_sqrt (by positivity)]
  ring

/-- For positive dimensionless outside pressure es, the relative void area fraction u = 2/(1 + √(1 + 4·es)) solves u + es·u² = 1. -/
theorem relative_void_area_fraction_solves_quadratic (es : ℝ) (hes : 0 < es) :
    2 / (1 + √(1 + 4 * es)) + es * (2 / (1 + √(1 + 4 * es))) ^ 2 = 1 := by
  grind

end GasFilledVoidsBetweenBondedWafers
